import Mathlib

/-!
# Two flip-flop qubits coupled through a detuned LC mode: peak transfer and loss during an iSWAP

Two donor-dot flip-flop qubits, treated as two-level systems, exchange an excitation through an empty, far-detuned LC mode, in the rotating-wave approximation and to second order in the couplings. Frequencies are angular. The symbols x1, x2 are the qubit-mode couplings g₁, g₂; y1 is the magnitude |Δ| of the common qubit-mode detuning; kk is the mode's photon loss rate κ. All are positive.

The following are premises. With exchange J = g₁g₂/Δ and dressed-frequency mistuning δ, the peak transfer probability is J²/(J² + δ²/4). Equal bare frequencies give δ = (g₁² − g₂²)/Δ. Equal dressed frequencies give δ = 0, detunings equal to leading order, and an iSWAP (or its inverse) in the time τ = π/(2|J|). To first order in the loss, a single excitation escapes through the mode during this gate with probability κτ(g₁²/Δ² + g₂²/Δ²)/2.
-/

open Real

namespace TwoFlipFlopQubitsCoupledThrough

/-- For equal bare qubit frequencies, where J² = (g₁g₂/Δ)² and δ² = ((g₁² − g₂²)/Δ)², the peak transfer probability J²/(J² + δ²/4), with nonzero denominator, equals 4g₁²g₂²/(g₁² + g₂²)². This value does not depend on the detuning. -/
theorem peak_transfer_at_equal_bare_frequencies_independent_of_detuning (x1 x2 y1 : ℝ) (hx1 : 0 < x1) (hx2 : 0 < x2) (hy1 : 0 < y1)
    (hne : (x1 * x2 / y1) ^ 2 + ((x1 ^ 2 - x2 ^ 2) / y1) ^ 2 / 4 ≠ 0) :
    (x1 * x2 / y1) ^ 2 / ((x1 * x2 / y1) ^ 2 + ((x1 ^ 2 - x2 ^ 2) / y1) ^ 2 / 4) = 4 * x1 ^ 2 * x2 ^ 2 / (x1 ^ 2 + x2 ^ 2) ^ 2 := by
  field_simp
  ring

/-- With the gate time τ = π|Δ|/(2g₁g₂), the leading-order loss probability κτ(g₁²/Δ² + g₂²/Δ²)/2 equals (π/4)(κ/|Δ|)(g₁/g₂ + g₂/g₁). -/
theorem gate_loss_inversely_proportional_to_detuning (x1 x2 y1 kk : ℝ) (hx1 : 0 < x1) (hx2 : 0 < x2) (hy1 : 0 < y1) (hkk : 0 < kk) :
    kk * (π * y1 / (2 * x1 * x2)) * (x1 ^ 2 / y1 ^ 2 + x2 ^ 2 / y1 ^ 2) / 2 = π / 4 * (kk / y1) * (x1 / x2 + x2 / x1) := by
  field_simp
  ring

end TwoFlipFlopQubitsCoupledThrough
